import Mathlib

/-!
# Birks kinetics with an encounter pair of finite lifetime

Excited monomers (decay constant xm) and a partner in excess reversibly form excited complexes (decay constant xd). In Birks kinetics xa is the pseudo-first-order association constant, xb the dissociation constant, sX = xm+xa, sY = xd+xb; sl1, sl2 are the smaller and larger decay constants, sW = sl2−sl1, and schi is the characteristic polynomial at xz.

An intermediate encounter pair, decaying like the monomer, has lifetime xt against binding (probability xp) and separation (probability xq); xr = xp/xq. Encounters occur with rate constant xa/xp; complexes revert to pairs with xb/xq. xN (pairs included), xP, xD are excited monomer, pair and complex populations; sPdot, sDdot time derivatives of xP, xD; sJ the net complex formation rate, sg its relaxation constant, −sbeta/xt the coefficient of xD in its rate equation. To first order in xt, the apparent xa and xb change by the fractions −xt·ssig and xt·srho.
-/

open Real

namespace BirksKineticsWithAnEncounterPair

/-- The Birks characteristic polynomial (xz − sX)(xz − sY) − xa·xb equals (xz − xm)(xz − xd) − xa(xz − xd) − xb(xz − xm), which is linear in the association and dissociation constants. -/
theorem characteristic_polynomial_linear_in_association_and_dissociation (xa xb xm xd xz sX sY schi : ℝ) (hxa : 0 < xa) (hxb : 0 < xb) (hxm : 0 < xm)
    (hxd : 0 < xd) (hxz : 0 < xz) (esX : sX = xm + xa) (esY : sY = xd + xb)
    (eschi : schi = (xz - sX) * (xz - sY) - xa * xb) :
    schi = (xz - xm) * (xz - xd) - xa * (xz - xd) - xb * (xz - xm) := by
  subst eschi esY esX
  ring

/-- With the rate laws of pair and complex inserted, the combination (xp/xt)·sPdot − (xb/xq)·sDdot, which stands for the time derivative of the net formation rate sJ, equals −sg·sJ + (xa/xt)·xN − (sbeta/xt)·xD. The pair population no longer appears explicitly. -/
theorem rate_equation_for_net_complex_formation_rate (xa xb xm xd xt xr xN xP xD xp xq sJ sDdot sPdot sbeta sg : ℝ) (hxa : 0 < xa)
    (hxb : 0 < xb) (hxm : 0 < xm) (hxd : 0 < xd) (hxt : 0 < xt) (hxr : 0 < xr) (hxN : 0 < xN)
    (hxP : 0 < xP) (hxD : 0 < xD) (exp : xp = xr / (1 + xr)) (exq : xq = 1 / (1 + xr))
    (esJ : sJ = xp / xt * xP - xb / xq * xD) (esDdot : sDdot = (-xd) * xD + sJ)
    (esPdot : sPdot = xa / xp * (xN - xP) - (xm + 1 / xt) * xP + xb / xq * xD)
    (esbeta : sbeta = xb * (1 + xt / xq * (xa / xp + xm - xd)))
    (esg : sg = 1 / xt + xm + xa / xp + xb / xq) :
    xp / xt * sPdot - xb / xq * sDdot = (-sg) * sJ + xa / xt * xN - sbeta / xt * xD := by
  subst esg esbeta esPdot esDdot esJ exq exp
  field_simp
  ring

/-- The expression (xa/xp + xm − xd)/xq − (ssig + xm − xd), which is the coefficient of xt in the relative change of the apparent dissociation constant, simplifies to srho = ((1 + xq)/xq)·xa − (xp/xq)(xb + xd − xm). -/
theorem dissociation_correction_coefficient_simplifies (xa xb xm xd xr xp xq srho ssig : ℝ) (hxa : 0 < xa) (hxb : 0 < xb) (hxm : 0 < xm)
    (hxd : 0 < xd) (hxr : 0 < xr) (exp : xp = xr / (1 + xr)) (exq : xq = 1 / (1 + xr))
    (esrho : srho = (1 + xq) / xq * xa - xp / xq * (xb + xd - xm))
    (essig : ssig = xq / xp * xa + xp / xq * xb) :
    (xa / xp + xm - xd) / xq - (ssig + xm - xd) = srho := by
  subst essig esrho exq exp
  field_simp
  ring

/-- The derivative of the smaller Birks decay constant sl1 with respect to the pseudo-first-order association constant xa is −(sl1 − xd)/sW. -/
theorem deriv_smaller_decay_constant_wrt_association (xa xb xm xd sX sY sW sl1 : ℝ) (hxa : 0 < xa) (hxb : 0 < xb) (hxm : 0 < xm)
    (hxd : 0 < xd) (hne : sW ≠ 0) (esX : sX = xm + xa) (esY : sY = xd + xb)
    (esW : sW = √((sY - sX) ^ 2 + 4 * xa * xb)) (esl1 : sl1 = (sX + sY - sW) / 2) :
    deriv (fun xa ↦ (xm + xa + (xd + xb) - √((xd + xb - (xm + xa)) ^ 2 + 4 * xa * xb)) / 2) xa = (-(sl1 - xd)) / sW := by
  subst esl1 esW esY esX
  have hder : HasDerivAt (fun xa ↦ (xm + xa + (xd + xb) - √((xd + xb - (xm + xa)) ^ 2 + 4 * xa * xb)) / 2) _ xa :=
    ((((hasDerivAt_id' _).const_add xm).add_const (xd + xb)).fun_sub ((((((hasDerivAt_id' _).const_add xm).const_sub (xd + xb)).fun_pow 2).fun_add (((hasDerivAt_id' _).const_mul 4).mul_const xb)).sqrt (by positivity))).div_const 2
  rw [hder.deriv]
  field_simp
  ring

/-- The derivative of the smaller Birks decay constant sl1 with respect to the dissociation constant xb is −(sl1 − xm)/sW. -/
theorem deriv_smaller_decay_constant_wrt_dissociation (xa xb xm xd sX sY sW sl1 : ℝ) (hxa : 0 < xa) (hxb : 0 < xb) (hxm : 0 < xm)
    (hxd : 0 < xd) (hne : sW ≠ 0) (esX : sX = xm + xa) (esY : sY = xd + xb)
    (esW : sW = √((sY - sX) ^ 2 + 4 * xa * xb)) (esl1 : sl1 = (sX + sY - sW) / 2) :
    deriv (fun xb ↦ (xm + xa + (xd + xb) - √((xd + xb - (xm + xa)) ^ 2 + 4 * xa * xb)) / 2) xb = (-(sl1 - xm)) / sW := by
  subst esl1 esW esY esX
  have hder : HasDerivAt (fun xb ↦ (xm + xa + (xd + xb) - √((xd + xb - (xm + xa)) ^ 2 + 4 * xa * xb)) / 2) _ xb :=
    ((((hasDerivAt_id' _).const_add xd).const_add (xm + xa)).fun_sub ((((((hasDerivAt_id' _).const_add xd).sub_const (xm + xa)).fun_pow 2).fun_add ((hasDerivAt_id' _).const_mul (4 * xa))).sqrt (by positivity))).div_const 2
  rw [hder.deriv]
  field_simp
  ring

/-- The derivative of the larger Birks decay constant sl2 with respect to the pseudo-first-order association constant xa is (sl2 − xd)/sW. -/
theorem deriv_larger_decay_constant_wrt_association (xa xb xm xd sX sY sW sl2 : ℝ) (hxa : 0 < xa) (hxb : 0 < xb) (hxm : 0 < xm)
    (hxd : 0 < xd) (hne : sW ≠ 0) (esX : sX = xm + xa) (esY : sY = xd + xb)
    (esW : sW = √((sY - sX) ^ 2 + 4 * xa * xb)) (esl2 : sl2 = (sX + sY + sW) / 2) :
    deriv (fun xa ↦ (xm + xa + (xd + xb) + √((xd + xb - (xm + xa)) ^ 2 + 4 * xa * xb)) / 2) xa = (sl2 - xd) / sW := by
  subst esl2 esW esY esX
  have hder : HasDerivAt (fun xa ↦ (xm + xa + (xd + xb) + √((xd + xb - (xm + xa)) ^ 2 + 4 * xa * xb)) / 2) _ xa :=
    ((((hasDerivAt_id' _).const_add xm).add_const (xd + xb)).fun_add ((((((hasDerivAt_id' _).const_add xm).const_sub (xd + xb)).fun_pow 2).fun_add (((hasDerivAt_id' _).const_mul 4).mul_const xb)).sqrt (by positivity))).div_const 2
  rw [hder.deriv]
  field_simp
  ring

/-- The derivative of the larger Birks decay constant sl2 with respect to the dissociation constant xb is (sl2 − xm)/sW. -/
theorem deriv_larger_decay_constant_wrt_dissociation (xa xb xm xd sX sY sW sl2 : ℝ) (hxa : 0 < xa) (hxb : 0 < xb) (hxm : 0 < xm)
    (hxd : 0 < xd) (hne : sW ≠ 0) (esX : sX = xm + xa) (esY : sY = xd + xb)
    (esW : sW = √((sY - sX) ^ 2 + 4 * xa * xb)) (esl2 : sl2 = (sX + sY + sW) / 2) :
    deriv (fun xb ↦ (xm + xa + (xd + xb) + √((xd + xb - (xm + xa)) ^ 2 + 4 * xa * xb)) / 2) xb = (sl2 - xm) / sW := by
  subst esl2 esW esY esX
  have hder : HasDerivAt (fun xb ↦ (xm + xa + (xd + xb) + √((xd + xb - (xm + xa)) ^ 2 + 4 * xa * xb)) / 2) _ xb :=
    ((((hasDerivAt_id' _).const_add xd).const_add (xm + xa)).fun_add ((((((hasDerivAt_id' _).const_add xd).sub_const (xm + xa)).fun_pow 2).fun_add ((hasDerivAt_id' _).const_mul (4 * xa))).sqrt (by positivity))).div_const 2
  rw [hder.deriv]
  field_simp
  ring

/-- The sum of the first-order shifts of the apparent association and dissociation constants, divided by xt, is xb·srho − xa·ssig. It equals 2·xa·xb − (xq/xp)·xa² − (xp/xq)·xb·(xb + xd − xm). -/
theorem sum_of_first_order_shifts_quadratic_in_association (xa xb xm xd xr xp xq srho ssig : ℝ) (hxa : 0 < xa) (hxb : 0 < xb) (hxm : 0 < xm)
    (hxd : 0 < xd) (hxr : 0 < xr) (exp : xp = xr / (1 + xr)) (exq : xq = 1 / (1 + xr))
    (esrho : srho = (1 + xq) / xq * xa - xp / xq * (xb + xd - xm))
    (essig : ssig = xq / xp * xa + xp / xq * xb) :
    xb * srho - xa * ssig = 2 * xa * xb - xq / xp * xa ^ 2 - xp / xq * xb * (xb + xd - xm) := by
  subst essig esrho exq exp
  field_simp
  ring

end BirksKineticsWithAnEncounterPair
